import Mathlib

/-!
# Rotational Raman lines of a linear rotor: strength factors and Stokes shift

A freely rotating linear molecule such as C₂H₂ scatters non-resonant light, with Raman transitions ΔJ = 0, ±2. The rotational quantum number J appears as y, treated as a positive real number. The levels, in wavenumbers, are taken to be F(J) = BJ(J+1) − DJ²(J+1)². Bs is the rotational constant B, Ds is the centrifugal distortion constant D, and Fs is F(J), the energy of the initial level. The anisotropic polarisability gives each transition a strength factor b(J→J′), equal to 2J′+1 times the square of the 3j symbol with upper row (J, 2, J′) and zeros below. Its closed forms are premises: bS = 3(J+1)(J+2)/[2(2J+1)(2J+3)] for J→J+2, bQ = J(J+1)/[(2J−1)(2J+3)] for J→J, and bO = 3J(J−1)/[2(2J+1)(2J−1)] for J→J−2.
-/

open Real

namespace RotationalRamanLinesOfALinear

/-- For J > 0 with nonzero denominators, the strength factors of the transitions J→J+2, J→J and J→J−2 add up to 1. -/
theorem line_strength_factors_sum_to_one (y bO bQ bS : ℝ) (hy : 0 < y) (hne : 2 * (2 * y + 1) * (2 * y - 1) ≠ 0)
    (hne1 : (2 * y - 1) * (2 * y + 3) ≠ 0)
    (ebO : bO = 3 * y * (y - 1) / (2 * (2 * y + 1) * (2 * y - 1)))
    (ebQ : bQ = y * (y + 1) / ((2 * y - 1) * (2 * y + 3)))
    (ebS : bS = 3 * (y + 1) * (y + 2) / (2 * (2 * y + 1) * (2 * y + 3))) :
    bS + bQ + bO = 1 := by
  subst ebS ebQ ebO
  grind

/-- For J > 0, the shift F(J+2) − F(J) of the Stokes line J→J+2 equals (4B − 6D)x − 8Dx³, where x = J + 3/2. -/
theorem stokes_shift_with_centrifugal_distortion (y Bs Ds Fs : ℝ) (hy : 0 < y) (hBs : 0 < Bs) (hDs : 0 < Ds)
    (eFs : Fs = Bs * y * (y + 1) - Ds * (y * (y + 1)) ^ 2) :
    Bs * (y + 2) * (y + 2 + 1) - Ds * ((y + 2) * (y + 2 + 1)) ^ 2 - Fs = (4 * Bs - 6 * Ds) * (y + 3 / 2) - 8 * Ds * (y + 3 / 2) ^ 3 := by
  subst eFs
  ring

/-- For J > 0, the degeneracy 2J+1 times the strength factor of the Stokes line J→J+2 equals (3/4)[x − 1/(4x)], where x = J + 3/2. -/
theorem degeneracy_times_stokes_strength_factor (y bS : ℝ) (hy : 0 < y)
    (ebS : bS = 3 * (y + 1) * (y + 2) / (2 * (2 * y + 1) * (2 * y + 3))) :
    (2 * y + 1) * bS = 3 / 4 * (y + 3 / 2 - 1 / (4 * (y + 3 / 2))) := by
  subst ebS
  field_simp
  ring

end RotationalRamanLinesOfALinear
